import Mathlib

/-!
# Electron density and effective band offset with an AlN interlayer

An AlN layer of thickness ta lies between an AlGaN barrier of thickness db and thick GaN, which holds an electron gas. AlGaN and AlN contain no free or impurity charge, all layers have the absolute permittivity ep, and the field vanishes deep in the GaN. Polarisations count positive into the crystal; sb and sa are those of AlGaN and AlN minus that of GaN.

With q the elementary charge, box and plain are q times the electron sheet density with and without the AlN. The energies below are divided by q. The conduction-band edge at the AlGaN surface lies ph above the Fermi level. ef and ef2 are the heights of the Fermi level above the GaN band edge at the interface, with and without the AlN. offB is the band-edge drop from AlGaN to GaN at a common interface, offEff the total drop from AlGaN through the AlN to GaN.
-/

open Real

namespace ElectronDensityAndEffectiveBandOffset

/-- The increase in q times the electron sheet density due to the AlN, multiplied by the total thickness, plus the permittivity times the change in Fermi-level height, equals (sa − plain) times the AlN thickness. -/
theorem density_gain_and_fermi_level_shift_from_interlayer (db ta sb sa ep ph offB ef ef2 box plain : ℝ) (hdb : 0 < db) (hta : 0 < ta)
    (hsb : 0 < sb) (hsa : 0 < sa) (hep : 0 < ep) (hph : 0 < ph) (hoffB : 0 < offB)
    (hef : 0 < ef) (hef2 : 0 < ef2)
    (ebox : box = (sb * db + sa * ta - ep * (ph - offB + ef)) / (db + ta))
    (eplain : plain = (sb * db - ep * (ph - offB + ef2)) / db) :
    (box - plain) * (db + ta) + ep * (ef - ef2) = (sa - plain) * ta := by
  subst eplain ebox
  field_simp
  ring

/-- The electron sheet density with the AlN interlayer obeys the formula for a plain AlGaN barrier of thickness db, with the effective band offset in place of the AlGaN/GaN offset. -/
theorem density_as_plain_barrier_with_effective_offset (db ta sb sa ep ph offB ef box offEff : ℝ) (hdb : 0 < db) (hta : 0 < ta) (hsb : 0 < sb)
    (hsa : 0 < sa) (hep : 0 < ep) (hph : 0 < ph) (hoffB : 0 < offB) (hef : 0 < ef)
    (ebox : box = (sb * db + sa * ta - ep * (ph - offB + ef)) / (db + ta))
    (eoffEff : offEff = offB + (sa - box) * ta / ep) :
    box = (sb * db - ep * (ph - offEff + ef)) / db := by
  subst eoffEff ebox
  field_simp
  ring

/-- The effective band offset exceeds the AlGaN/GaN offset by the increase in q times the electron sheet density, multiplied by db/ep, plus the change in Fermi-level height. -/
theorem effective_offset_increase_from_density_gain (db ta sb sa ep ph offB ef ef2 box offEff plain : ℝ) (hdb : 0 < db) (hta : 0 < ta)
    (hsb : 0 < sb) (hsa : 0 < sa) (hep : 0 < ep) (hph : 0 < ph) (hoffB : 0 < offB)
    (hef : 0 < ef) (hef2 : 0 < ef2)
    (ebox : box = (sb * db + sa * ta - ep * (ph - offB + ef)) / (db + ta))
    (eoffEff : offEff = offB + (sa - box) * ta / ep)
    (eplain : plain = (sb * db - ep * (ph - offB + ef2)) / db) :
    offEff - offB = (box - plain) * db / ep + ef - ef2 := by
  subst eplain eoffEff ebox
  field_simp
  ring

/-- With the AlN interlayer, q times the electron sheet density minus the AlGaN–GaN polarisation difference sb equals ((sa − sb) · ta − ep · (ph − offB + ef)) divided by the total thickness. -/
theorem density_relative_to_barrier_polarisation_difference (db ta sb sa ep ph offB ef box : ℝ) (hdb : 0 < db) (hta : 0 < ta) (hsb : 0 < sb)
    (hsa : 0 < sa) (hep : 0 < ep) (hph : 0 < ph) (hoffB : 0 < offB) (hef : 0 < ef)
    (ebox : box = (sb * db + sa * ta - ep * (ph - offB + ef)) / (db + ta)) :
    box - sb = ((sa - sb) * ta - ep * (ph - offB + ef)) / (db + ta) := by
  subst ebox
  field_simp
  ring

end ElectronDensityAndEffectiveBandOffset
